import Mathlib

/-!
# Coagulation of equal spheres: pair kinetic energy and radius growth rate

Equal compact spheres in a gas at fixed temperature move ballistically and merge at every contact. Nucleation, surface growth and losses are excluded, so n·a³ is constant, where n is the number density and a the radius. The premise is the rate equation dn/dt = −½Kn², with kernel K = 4πa²g and mean relative speed g. Subscript 0 marks initial values.

In the theorems, ms is the mass of one sphere, and v1, v2 are the velocity components of two spheres along one axis. Further, y = a/a₀ is the radius ratio, ns = n₀ the initial number density, ts = 2/(K₀n₀) the coagulation time, and lam = g/g₀ the speed ratio. Thus n = ns/y³ and K = (2/(ts·ns))·y²·lam. The expression deriv (fun y ↦ ns * (1 / y ^ 3)) y is dn/dy.
-/

open Real

namespace CoagulationOfEqualSpheresPairKinetic

/-- Along one axis, the kinetic energy of two spheres of equal mass ms is that of mass 2·ms moving at the centre-of-mass velocity (v1 + v2)/2 plus that of the reduced mass ms/2 moving at the relative velocity v1 − v2. -/
theorem pair_kinetic_energy_eq_centre_of_mass_plus_relative (ms v1 v2 : ℝ) (hms : 0 < ms) :
    ms * v1 ^ 2 / 2 + ms * v2 ^ 2 / 2 = 2 * ms * ((v1 + v2) / 2) ^ 2 / 2 + ms / 2 * (v1 - v2) ^ 2 / 2 := by
  ring

/-- For positive lam, ts, ns and y, the coagulation rate −½Kn² divided by the nonzero derivative dn/dy equals lam/(3·ts). This quotient is the growth rate dy/dt of the radius ratio. -/
theorem radius_ratio_growth_rate_from_coagulation_rate (lam ts ns y : ℝ) (hlam : 0 < lam) (hts : 0 < ts) (hns : 0 < ns) (hy : 0 < y)
    (hne : deriv (fun y ↦ ns * (1 / y ^ 3)) y ≠ 0) :
    (-(1 / 2)) * (2 / (ts * ns)) * y ^ 2 * lam * (ns * (1 / y ^ 3)) ^ 2 / deriv (fun y ↦ ns * (1 / y ^ 3)) y = lam / (3 * ts) := by
  have hder : HasDerivAt (fun y ↦ ns * (1 / y ^ 3)) _ y :=
    ((hasDerivAt_const _ 1).fun_div ((hasDerivAt_id' _).fun_pow 3) (by positivity)).const_mul ns
  rw [hder.deriv]
  field_simp
  ring

end CoagulationOfEqualSpheresPairKinetic
